import Mathlib

/-!
# Diffusion of trimethylgallium to a reactive wafer

Trimethylgallium, dilute in a carrier gas, diffuses in steady state from a showerhead to a wafer that consumes it. Concentration varies only with the height z above the wafer, and there is no reaction in the gas. L is the height of the gap between wafer and showerhead, D the constant diffusion coefficient, and cb the concentration held at the showerhead, z = L. The wafer, at z = 0, consumes trimethylgallium at a rate per unit area equal to k times the concentration there; k is the surface rate coefficient. The concentration profile considered is c(z) = cb · (1/k + z/D) / (1/k + L/D). The flux towards the wafer is D · dc/dz.
-/

open Real

namespace DiffusionOfTrimethylgalliumToAReactive

/-- For the profile c(z), the diffusive flux towards the wafer at any height z > 0 equals the rate k · c(0) at which the wafer consumes trimethylgallium per unit area. -/
theorem diffusive_flux_eq_surface_consumption (z L D k cb : ℝ) (hz : 0 < z) (hL : 0 < L) (hD : 0 < D) (hk : 0 < k) (hcb : 0 < cb) :
    D * deriv (fun z ↦ cb * (1 / k + z / D) / (1 / k + L / D)) z = k * (cb * (1 / k + 0 / D) / (1 / k + L / D)) := by
  have hder : HasDerivAt (fun z ↦ cb * (1 / k + z / D) / (1 / k + L / D)) _ z :=
    ((((hasDerivAt_id' _).div_const D).const_add (1 / k)).const_mul cb).div_const (1 / k + L / D)
  rw [hder.deriv]
  field_simp
  ring

/-- At the showerhead, z = L, the profile c(z) takes the imposed concentration cb. -/
theorem concentration_at_showerhead (L D k cb : ℝ) (hL : 0 < L) (hD : 0 < D) (hk : 0 < k) (hcb : 0 < cb) :
    cb * (1 / k + L / D) / (1 / k + L / D) = cb := by
  field_simp

end DiffusionOfTrimethylgalliumToAReactive
